import Mathlib

/-!
# Read margins and the harmonic-mean reference for magnetic tunnel junctions

A circular magnetic tunnel junction stores a bit as resistance R_P (parallel state) or R_AP = R_P(1 + t) (antiparallel state), where t > 0 is the tunnel magnetoresistance ratio. Junctions are ohmic, without series resistance, and read noiselessly against one fixed reference resistance. Across cells, each state's resistance is assumed Gaussian, with mean R_P or R_AP and the same relative standard deviation w. A state's margin is the distance from its mean to the reference, in its own standard deviations.

In the two logarithmic derivatives, u is the resistance–area product and v the diameter, so the resistance is u/(πv²/4). Elsewhere u is R_P, v is R_AP, and x is the reference divided by R_P. The last theorem instead takes Gaussian conductances with means 1/u and 1/(u(1 + t)) and relative standard deviation w.
-/

open Real

namespace ReadMarginsAndTheHarmonicMean

/-- At fixed diameter, the logarithmic sensitivity of the junction resistance R to the resistance–area product u is u · ∂(ln R)/∂u = 1. -/
theorem log_sensitivity_to_resistance_area_product_eq_one (u v : ℝ) (hu : 0 < u) (hv : 0 < v) :
    u * deriv (fun u ↦ log (u / (π * v ^ 2 / 4))) u = 1 := by
  have hder : HasDerivAt (fun u ↦ log (u / (π * v ^ 2 / 4))) _ u :=
    ((hasDerivAt_id' _).div_const (π * v ^ 2 / 4)).log (by positivity)
  rw [hder.deriv]
  field_simp

/-- At fixed resistance–area product, the logarithmic sensitivity of the junction resistance R to the diameter v is v · ∂(ln R)/∂v = −2. -/
theorem log_sensitivity_to_diameter_eq_neg_two (u v : ℝ) (hu : 0 < u) (hv : 0 < v) :
    v * deriv (fun v ↦ log (u / (π * v ^ 2 / 4))) v = -2 := by
  have hder : HasDerivAt (fun v ↦ log (u / (π * v ^ 2 / 4))) _ v :=
    ((hasDerivAt_const _ u).fun_div ((((hasDerivAt_id' _).fun_pow 2).const_mul π).div_const 4) (by positivity)).log (by positivity)
  rw [hder.deriv]
  field_simp
  ring

/-- With the reference at the harmonic mean 2uv/(u + v) of the two mean resistances, the parallel and antiparallel states have equal margins, for any relative standard deviation w > 0. -/
theorem margins_equal_at_harmonic_mean (u v w : ℝ) (hu : 0 < u) (hv : 0 < v) (hw : 0 < w) :
    (2 * u * v / (u + v) - u) / (w * u) = (v - 2 * u * v / (u + v)) / (w * v) := by
  field_simp
  ring

/-- With the reference at the harmonic mean of u and u(1 + t), the margin of the parallel state is t/(w(2 + t)). -/
theorem margin_at_harmonic_mean_in_terms_of_tmr (t u w : ℝ) (ht : 0 < t) (hu : 0 < u) (hw : 0 < w) :
    (2 * u * u * (1 + t) / (u + u * (1 + t)) - u) / (w * u) = t / (w * (2 + t)) := by
  field_simp
  ring

/-- The margin t/(w(2 + t)) at the harmonic mean equals 1/w times the factor 1 − 2/(2 + t). -/
theorem margin_eq_fraction_of_inverse_spread (t w : ℝ) (ht : 0 < t) (hw : 0 < w) :
    t / (w * (2 + t)) = (1 - 2 / (2 + t)) / w := by
  field_simp
  ring

/-- At fixed w, the derivative of the margin t/(w(2 + t)) with respect to the magnetoresistance ratio t is 2/(w(2 + t)²). -/
theorem deriv_margin_wrt_tmr (t w : ℝ) (ht : 0 < t) (hw : 0 < w) :
    deriv (fun t ↦ t / (w * (2 + t))) t = 2 / (w * (2 + t) ^ 2) := by
  have hder : HasDerivAt (fun t ↦ t / (w * (2 + t))) _ t :=
    (hasDerivAt_id' _).fun_div (((hasDerivAt_id' _).const_add 2).const_mul w) (by positivity)
  rw [hder.deriv]
  field_simp
  ring

/-- The left side is w² times the difference of the squared margins, parallel minus antiparallel, at the reference x·R_P. It factors as (1 − 1/(1 + t)²) · x · (x − x_H), where x_H = 2(1 + t)/(2 + t) is the harmonic mean divided by R_P. -/
theorem squared_margin_difference_factorization (x t : ℝ) (hx : 0 < x) (ht : 0 < t) :
    (x - 1) ^ 2 - (1 - x / (1 + t)) ^ 2 = (1 - 1 / (1 + t) ^ 2) * x * (x - 2 * (1 + t) / (2 + t)) := by
  field_simp
  ring

/-- For mean conductances G_P = 1/u and G_AP = 1/(u(1 + t)), the expression (G_P − G_AP)/(w(G_P + G_AP)) for the common margin equals t/(w(2 + t)), the same value as for Gaussian resistances. -/
theorem gaussian_conductance_margin_in_terms_of_tmr (t u w : ℝ) (ht : 0 < t) (hu : 0 < u) (hw : 0 < w) :
    (1 / u - 1 / (u * (1 + t))) / (w * (1 / u + 1 / (u * (1 + t)))) = t / (w * (2 + t)) := by
  field_simp
  ring

end ReadMarginsAndTheHarmonicMean
